import Mathlib

/-!
# Relaxation of a boron-rich layer between borosilicate glass and silicon

A boron-rich layer of thickness w lies between a borosilicate glass and a silicon wafer. The layer passes the boron flux G/w, and the silicon takes up the flux S/√t, where t is the time since the uptake began. With the constant boron density N of the layer, the balance is N dw/dt = G/w − S/√t, where G, S and N are positive constants.

In the theorems, y is the scaled thickness w/√t. The coefficient aa belongs to the self-similar layer w = aa·√t and is the positive root z of N z²/2 + S z − G = 0; the negative root is −bb. Hence aa·bb = 2G/N and bb − aa = 2S/N. The balance then gives dy/d(ln t) = aa·bb/(2y) − (bb − aa)/2 − y/2.
-/

open Real

namespace RelaxationOfABoronRichLayer

/-- The sum of the supply, uptake and scaling terms in the rate dy/d(ln t) of the scaled thickness equals −(y − aa)(y + bb)/(2y). -/
theorem scaled_thickness_rate_factorises (aa bb y : ℝ) (haa : 0 < aa) (hbb : 0 < bb) (hy : 0 < y) :
    aa * bb / (2 * y) - (bb - aa) / 2 - y / 2 = (-(y - aa)) * (y + bb) / (2 * y) := by
  field_simp
  ring

/-- For a scaled thickness y different from aa, the negative inverse rate 2y/((y − aa)(y + bb)) splits into partial fractions, one in 1/(y − aa) and one in 1/(y + bb). -/
theorem inverse_rate_partial_fractions (aa bb y : ℝ) (haa : 0 < aa) (hbb : 0 < bb) (hy : 0 < y) (hne : (y - aa) * (y + bb) ≠ 0)
    (hne1 : y - aa ≠ 0) :
    2 * y / ((y - aa) * (y + bb)) = 2 / (aa + bb) * (aa / (y - aa) + bb / (y + bb)) := by
  field_simp
  ring

end RelaxationOfABoronRichLayer
